import Mathlib

/-!
# The equilibrium quadratic for hydrogen transfer across a gate oxide

A gate oxide has ng gate-side and nc channel-side sites per unit area, independent and each holding at most one hydrogen atom. An amount hh < ng of hydrogen per unit area starts on the gate side; x is the amount transferred to the initially empty channel side. Hydrogen is conserved, and none is mobile between the layers. Transferring an atom costs an energy ΔE independent of x and leaves its internal entropy unchanged; kk = exp(−ΔE/(k_B·T)) at uniform temperature T.

Equilibrium requires P(x) = 0, where the equilibrium polynomial is P(x) = x·(ng − hh + x) − kk·(hh − x)·(nc − x), with value Pq. Further, bq = ng − hh + kk·(hh + nc) is its linear coefficient, Dq = bq² − 4·(kk − 1)·kk·hh·nc its discriminant, Sq = ng + kk·nc the weighted site number, and xw = (bq + √Dq)/(2·(kk − 1)) the unphysical root.
-/

open Real

namespace TheEquilibriumQuadraticForHydrogenTransfer

/-- In powers of the transferred amount x, the equilibrium polynomial is −(kk − 1)·x² + bq·x − kk·hh·nc. -/
theorem equilibrium_polynomial_expanded (x hh nc ng kk Pq bq : ℝ) (hx : 0 < x) (hhh : 0 < hh) (hnc : 0 < nc) (hng : 0 < ng)
    (hkk : 0 < kk) (ePq : Pq = x * (ng - hh + x) - kk * (hh - x) * (nc - x))
    (ebq : bq = ng - hh + kk * (hh + nc)) :
    Pq = (-(kk - 1)) * x ^ 2 + bq * x - kk * hh * nc := by
  subst ebq ePq
  ring

/-- In powers of the Boltzmann factor kk, the discriminant is (ng − hh)² + 2·kk·((ng − hh)·(hh + nc) + 2·hh·nc) + kk²·(nc − hh)². -/
theorem discriminant_in_powers_of_boltzmann_factor (hh nc ng kk bq Dq : ℝ) (hhh : 0 < hh) (hnc : 0 < nc) (hng : 0 < ng) (hkk : 0 < kk)
    (ebq : bq = ng - hh + kk * (hh + nc)) (eDq : Dq = bq ^ 2 - 4 * (kk - 1) * kk * hh * nc) :
    Dq = (ng - hh) ^ 2 + 2 * kk * ((ng - hh) * (hh + nc) + 2 * hh * nc) + kk ^ 2 * (nc - hh) ^ 2 := by
  subst eDq ebq
  ring

/-- With no hydrogen transferred, x = 0, the equilibrium polynomial equals −kk·hh·nc. -/
theorem equilibrium_polynomial_at_zero_transfer (hh nc ng kk : ℝ) (hhh : 0 < hh) (hnc : 0 < nc) (hng : 0 < ng) (hkk : 0 < kk) :
    0 * (ng - hh + 0) - kk * (hh - 0) * (nc - 0) = (-kk) * hh * nc := by
  ring

/-- At x = hh, where no hydrogen is left on the gate side, the equilibrium polynomial equals hh·ng. -/
theorem equilibrium_polynomial_at_complete_transfer (hh nc ng kk : ℝ) (hhh : 0 < hh) (hnc : 0 < nc) (hng : 0 < ng) (hkk : 0 < kk) :
    hh * (ng - hh + hh) - kk * (hh - hh) * (nc - hh) = hh * ng := by
  ring

/-- At x = nc, where the number of empty channel-side sites vanishes, the equilibrium polynomial equals nc·(ng − hh + nc). -/
theorem equilibrium_polynomial_at_full_channel_side (hh nc ng kk : ℝ) (hhh : 0 < hh) (hnc : 0 < nc) (hng : 0 < ng) (hkk : 0 < kk) :
    nc * (ng - hh + nc) - kk * (hh - nc) * (nc - nc) = nc * (ng - hh + nc) := by
  ring

/-- At x = hh − ng, where the number of empty gate-side sites formally vanishes, the equilibrium polynomial equals −kk·ng·(nc + ng − hh). -/
theorem equilibrium_polynomial_at_full_gate_side (hh nc ng kk : ℝ) (hhh : 0 < hh) (hnc : 0 < nc) (hng : 0 < ng) (hkk : 0 < kk) :
    (hh - ng) * (ng - hh + (hh - ng)) - kk * (hh - (hh - ng)) * (nc - (hh - ng)) = (-kk) * ng * (nc + ng - hh) := by
  ring

/-- For kk ≠ 1, the derivative of the equilibrium polynomial with respect to the transferred amount x equals −√Dq at the unphysical root xw. -/
theorem equilibrium_polynomial_slope_at_unphysical_root (hh nc ng kk bq Dq xw : ℝ) (hhh : 0 < hh) (hnc : 0 < nc) (hng : 0 < ng) (hkk : 0 < kk)
    (hne : 2 * (kk - 1) ≠ 0) (ebq : bq = ng - hh + kk * (hh + nc))
    (eDq : Dq = bq ^ 2 - 4 * (kk - 1) * kk * hh * nc)
    (exw : xw = (bq + √Dq) / (2 * (kk - 1))) :
    deriv (fun x ↦ x * (ng - hh + x) - kk * (hh - x) * (nc - x)) xw = -√Dq := by
  subst exw eDq ebq
  have hder : HasDerivAt (fun x ↦ x * (ng - hh + x) - kk * (hh - x) * (nc - x)) _ ((ng - hh + kk * (hh + nc) + √((ng - hh + kk * (hh + nc)) ^ 2 - 4 * (kk - 1) * kk * hh * nc)) / (2 * (kk - 1))) :=
    ((hasDerivAt_id' _).fun_mul ((hasDerivAt_id' _).const_add (ng - hh))).fun_sub ((((hasDerivAt_id' _).const_sub hh).const_mul kk).fun_mul ((hasDerivAt_id' _).const_sub nc))
  rw [hder.deriv]
  grind

/-- In terms of the weighted site number Sq, the equilibrium polynomial is x·(Sq + (kk − 1)·(hh − x)) − kk·hh·nc. -/
theorem equilibrium_polynomial_via_weighted_site_number (x hh nc ng kk Pq Sq : ℝ) (hx : 0 < x) (hhh : 0 < hh) (hnc : 0 < nc) (hng : 0 < ng)
    (hkk : 0 < kk) (ePq : Pq = x * (ng - hh + x) - kk * (hh - x) * (nc - x))
    (eSq : Sq = ng + kk * nc) :
    Pq = x * (Sq + (kk - 1) * (hh - x)) - kk * hh * nc := by
  subst eSq ePq
  ring

end TheEquilibriumQuadraticForHydrogenTransfer
